import Mathlib

/-!
# Phonon relaxation under a sound wave

A sound wave in a crystal strains it and shifts the frequencies of its thermal phonons. Collisions drive each phonon mode towards a Planck distribution at a common local temperature, with one relaxation time τ, and conserve phonon energy.

For one mode, wj is ħΩ/k_B, where Ω is its angular frequency without strain, and Ts is the absolute temperature. The strain es, positive for stretching, changes the frequency to Ω(1 − gs·es), so gs is minus the derivative of the logarithm of the frequency with respect to strain, at zero strain.

For the strain e₀ cos ωt, p is the phase ωt and s is ωτ. The deviation of the mode's occupation from its unstrained equilibrium value, expressed as a temperature, is resp times Ts·(gs − ⟨gs⟩)·e₀, where ⟨gs⟩ is the mean over all modes weighted by heat capacity.
-/

open Real

namespace PhononRelaxationUnderASoundWave

/-- At zero strain, the derivative of a mode's Planck occupation with respect to strain at fixed temperature equals gs·Ts times the derivative of its unstrained occupation with respect to temperature. -/
theorem planck_occupation_strain_deriv_eq_temperature_deriv (wj Ts gs : ℝ) (hwj : 0 < wj) (hTs : 0 < Ts) (hgs : 0 < gs)
    (hne : exp (wj * (1 - gs * 0) / Ts) - 1 ≠ 0) (hne1 : exp (wj / Ts) - 1 ≠ 0) :
    deriv (fun es ↦ 1 / (exp (wj * (1 - gs * es) / Ts) - 1)) 0 = gs * Ts * deriv (fun Ts ↦ 1 / (exp (wj / Ts) - 1)) Ts := by
  have hder1 : HasDerivAt (fun es ↦ 1 / (exp (wj * (1 - gs * es) / Ts) - 1)) _ 0 :=
    (hasDerivAt_const _ 1).fun_div ((((((hasDerivAt_id' _).const_mul gs).const_sub 1).const_mul wj).div_const Ts).exp.sub_const 1) (by positivity)
  have hder2 : HasDerivAt (fun Ts ↦ 1 / (exp (wj / Ts) - 1)) _ Ts :=
    (hasDerivAt_const _ 1).fun_div (((hasDerivAt_const _ wj).fun_div (hasDerivAt_id' _) (by positivity)).exp.sub_const 1) hne1
  rw [hder1.deriv, hder2.deriv]
  grind

/-- The response (cos p + s sin p)/(1 + s²) satisfies the relaxation equation with drive cos p: the response plus s times its derivative with respect to the phase p equals cos p. -/
theorem oscillating_response_satisfies_relaxation_equation (p s resp : ℝ) (hp : 0 < p) (hs : 0 < s)
    (eresp : resp = (cos p + s * sin p) / (1 + s ^ 2)) :
    resp + s * deriv (fun p ↦ (cos p + s * sin p) / (1 + s ^ 2)) p = cos p := by
  subst eresp
  have hder : HasDerivAt (fun p ↦ (cos p + s * sin p) / (1 + s ^ 2)) _ p :=
    ((hasDerivAt_id' _).cos.fun_add ((hasDerivAt_id' _).sin.const_mul s)).div_const (1 + s ^ 2)
  rw [hder.deriv]
  field_simp
  ring

end PhononRelaxationUnderASoundWave
